import Mathlib

/-!
# Hybridisation at a pyramidal carbon site

A carbon atom in a curved honeycomb has three σ hybrids along its bonds and one π hybrid, all orthonormal and built from one s and three p orbitals. The bonds make equal angles with an axis and are spaced by 2π/3 around it. The pyramidalisation angle t, in radians, is the angle by which each bond is inclined from the plane perpendicular to this axis. Orthonormality gives the ratio of p to s weight in each σ hybrid as 2/(1 − 3 sin² t), and the ratio of s to p weight in the π hybrid as 2 sin² t/(1 − 3 sin² t). These two expressions are premises here. For an atom whose three neighbours lie with it on a sphere, M is the common bond length and P the radius of the sphere; the geometry then gives sin t = M/(2P), also a premise.
-/

open Real

namespace HybridisationAtAPyramidalCarbonSite

/-- The ratio of p to s weight in a σ hybrid, 2/(1 − 3 sin² t), equals three times the ratio of s to p weight in the π hybrid, 2 sin² t/(1 − 3 sin² t), plus two. -/
theorem sigma_p_to_s_ratio_eq_three_mul_pi_s_to_p_ratio_add_two (t : ℝ) (ht : 0 < t) (hne : 1 - 3 * (sin t) ^ 2 ≠ 0) :
    2 / (1 - 3 * (sin t) ^ 2) = 3 * (2 * (sin t) ^ 2 / (1 - 3 * (sin t) ^ 2)) + 2 := by
  field_simp
  ring

/-- With M/(2P) in place of sin t, the ratio of s to p weight in the π hybrid becomes 2M²/(4P² − 3M²), in terms of bond length and sphere radius. -/
theorem pi_s_to_p_ratio_on_sphere (M P : ℝ) (hM : 0 < M) (hP : 0 < P) (hne : 1 - 3 * (M / (2 * P)) ^ 2 ≠ 0)
    (hne1 : 4 * P ^ 2 - 3 * M ^ 2 ≠ 0) :
    2 * (M / (2 * P)) ^ 2 / (1 - 3 * (M / (2 * P)) ^ 2) = 2 * M ^ 2 / (4 * P ^ 2 - 3 * M ^ 2) := by
  field_simp
  ring

end HybridisationAtAPyramidalCarbonSite
